import Mathlib

/-!
# Wrong bits in an irradiated memory with unequal flip cross-sections

An SRAM model is written with all zeros and then irradiated without rewriting. All cells are alike, and their bits flip independently with constant cross-sections: s·(1 + d) for a stored 0 and s·(1 − d) for a stored 1. Here s is the mean of the two cross-sections, and d is their asymmetry, taken as positive, so that zeros flip more easily than ones. The fluence f is the number of incident particles per unit area. The expected fraction of wrong bits at fluence f is pz = (1 + d)/2 · (1 − exp(−2·s·f)).
-/

open Real

namespace WrongBitsInAnIrradiatedMemory

/-- The derivative of the wrong-bit fraction with respect to fluence equals the flip term of the correct bits, s·(1 + d)·(1 − pz), minus the flip-back term of the wrong bits, s·(1 − d)·pz. -/
theorem wrong_bit_fraction_satisfies_rate_equation (s f d pz : ℝ) (hs : 0 < s) (hf : 0 < f) (hd : 0 < d)
    (epz : pz = (1 + d) / 2 * (1 - exp ((-2) * s * f))) :
    deriv (fun f ↦ (1 + d) / 2 * (1 - exp ((-2) * s * f))) f = s * (1 + d) * (1 - pz) - s * (1 - d) * pz := by
  subst epz
  have hder : HasDerivAt (fun f ↦ (1 + d) / 2 * (1 - exp ((-2) * s * f))) _ f :=
    (((hasDerivAt_id' _).const_mul ((-2) * s)).exp.const_sub 1).const_mul ((1 + d) / 2)
  rw [hder.deriv]
  ring

/-- At zero fluence, the formula for the wrong-bit fraction gives zero. -/
theorem wrong_bit_fraction_zero_at_zero_fluence (s d : ℝ) (hs : 0 < s) (hd : 0 < d) :
    (1 + d) / 2 * (1 - exp ((-2) * s * 0)) = 0 := by
  norm_num

end WrongBitsInAnIrradiatedMemory
